import Mathlib

/-!
# Self-heating of a metal line in electromigration tests

A metal line on a chuck at fixed temperature is heated by a constant current. The line temperature is uniform, the resistivity rises linearly with temperature, and the heat loss is proportional to the temperature rise above the chuck. The lifetime follows Black's equation with the true line temperature. Assigning the chuck temperature to every test adds a bias to the apparent current exponent.

Symbols: a is the temperature coefficient of resistivity, referred to the chuck temperature; u is the temperature rise that would occur if the resistivity kept its value at the chuck temperature; s is the time since the current was switched on, divided by the thermal time (heat capacity over thermal conductance); tr is the temperature rise at time s; B is the activation energy divided by the Boltzmann constant; S is the absolute chuck temperature; d is the steady temperature rise of the line.
-/

open Real

namespace SelfHeatingOfAMetalLine

/-- For a·u ≠ 1, the temperature rise ΔT = u/(1 − a·u) satisfies the steady-state heat balance u·(1 + a·ΔT) = ΔT. -/
theorem steady_temperature_rise_satisfies_heat_balance (a u : ℝ) (ha : 0 < a) (hu : 0 < u) (hne : 1 - a * u ≠ 0) :
    u * (1 + a * u / (1 - a * u)) = u / (1 - a * u) := by
  grind

/-- For a·u ≠ 1, the temperature rise tr = u/(1 − a·u)·(1 − exp(−(1 − a·u)·s)) satisfies the time-dependent heat balance: its derivative with respect to s is u − (1 − a·u)·tr. -/
theorem transient_temperature_rise_satisfies_heat_equation (a u s tr : ℝ) (ha : 0 < a) (hu : 0 < u) (hs : 0 < s) (hne : 1 - a * u ≠ 0)
    (etr : tr = u / (1 - a * u) * (1 - exp ((-(1 - a * u)) * s))) :
    deriv (fun s ↦ u / (1 - a * u) * (1 - exp ((-(1 - a * u)) * s))) s = u - (1 - a * u) * tr := by
  subst etr
  have hder : HasDerivAt (fun s ↦ u / (1 - a * u) * (1 - exp ((-(1 - a * u)) * s))) _ s :=
    (((hasDerivAt_id' _).const_mul (-(1 - a * u))).exp.const_sub 1).const_mul (u / (1 - a * u))
  rw [hder.deriv]
  grind

/-- The derivative of the exponent bias 2·B·d·(1 + a·d)/(S + d)² with respect to the temperature rise d, at fixed chuck temperature, is 2·B·(S + (2·a·S − 1)·d)/(S + d)³. -/
theorem deriv_exponent_bias_wrt_temperature_rise (a B S d : ℝ) (ha : 0 < a) (hB : 0 < B) (hS : 0 < S) (hd : 0 < d) :
    deriv (fun d ↦ 2 * B * d * (1 + a * d) / (S + d) ^ 2) d = 2 * B * (S + (2 * a * S - 1) * d) / (S + d) ^ 3 := by
  have hder : HasDerivAt (fun d ↦ 2 * B * d * (1 + a * d) / (S + d) ^ 2) _ d :=
    (((hasDerivAt_id' _).const_mul (2 * B)).fun_mul (((hasDerivAt_id' _).const_mul a).const_add 1)).fun_div (((hasDerivAt_id' _).const_add S).fun_pow 2) (by positivity)
  rw [hder.deriv]
  field_simp
  ring

end SelfHeatingOfAMetalLine
